import Mathlib

/-!
# Sensitivity of subthreshold gate and path delays on the logarithmic scale

A gate moves a load C through half the supply voltage Vd with the constant subthreshold current I₀·exp((Vd − Vt − dv)/a). Here Vt is the mean threshold magnitude, dv its shift, and a = n·k_BT/q is the slope factor times the thermal voltage. The gate delay, in units of C/I₀ times one unit of voltage, is Vd/(2·exp((Vd − Vt − dv)/a)).

The delays of N gates add along a path. Their threshold shifts are jointly Gaussian with mean zero and common standard deviation. The path delay is replaced by the lognormal variable with the same mean and variance; v is the variance of its logarithm (the squared log-spread). Correlations between gates change v but not the mean path delay. The delay zz standard deviations above the centre on the logarithmic scale is the mean path delay times exp(zz·√v − v/2).
-/

open Real

namespace SensitivityOfSubthresholdGateAndPath

/-- For positive a, Vd, Vt and dv, the derivative of the logarithm of the gate delay with respect to the threshold shift dv is 1/a. -/
theorem log_gate_delay_deriv_threshold_shift (a Vd Vt dv : ℝ) (ha : 0 < a) (hVd : 0 < Vd) (hVt : 0 < Vt) (hdv : 0 < dv) :
    deriv (fun dv ↦ log (Vd / (2 * exp ((Vd - Vt - dv) / a)))) dv = 1 / a := by
  have hder : HasDerivAt (fun dv ↦ log (Vd / (2 * exp ((Vd - Vt - dv) / a)))) _ dv :=
    ((hasDerivAt_const _ Vd).fun_div ((((hasDerivAt_id' _).const_sub (Vd - Vt)).div_const a).exp.const_mul 2) (by positivity)).log (by positivity)
  rw [hder.deriv]
  field_simp
  ring

/-- For positive v and zz, the logarithm of the ratio of the lognormal delay quantile to the mean delay, zz·√v − v/2, has derivative (zz/√v − 1)/2 with respect to the squared log-spread v. -/
theorem log_delay_quantile_deriv_log_variance (v zz : ℝ) (hv : 0 < v) (hzz : 0 < zz) :
    deriv (fun v ↦ zz * √v - v / 2) v = (zz / √v - 1) / 2 := by
  have hder : HasDerivAt (fun v ↦ zz * √v - v / 2) _ v :=
    (((hasDerivAt_id' _).sqrt (by positivity)).const_mul zz).fun_sub ((hasDerivAt_id' _).div_const 2)
  rw [hder.deriv]
  ring

end SensitivityOfSubthresholdGateAndPath
